import Mathlib

/-!
# Energy transmission of elastic waves through a thick incoherent interlayer

Longitudinal elastic waves travel from medium 1 through a layer into medium 2, from which nothing returns. All media are linear and lossless; the interfaces are flat, perfectly bonded and met at normal incidence. Z1, Z2 and Za are the positive acoustic impedances (density times sound speed) of medium 1, medium 2 and the layer.

Reflection and transmission are fractions of the incident energy flux, and their formulas enter as premises. r1 = ((Z1 − Za)/(Z1 + Za))² and t1 = 4·Z1·Za/(Z1 + Za)² are the reflection and transmission of the single interface between medium 1 and the layer. T12 = 4·Z1·Z2/(Z1 + Z2)² is the transmission of a direct interface between media 1 and 2. Tinc = 4/((Z1 + Z2)(1/Za + Za/(Z1·Z2))) is the transmission through the layer when its multiple reflections add in energy, without interference.
-/

open Real

namespace EnergyTransmissionOfElasticWavesThrough

/-- At the interface between medium 1 and the layer, the reflected and transmitted fractions of the energy flux add up to one. -/
theorem interface_reflection_add_transmission_eq_one (Z1 Za r1 t1 : ℝ) (hZ1 : 0 < Z1) (hZa : 0 < Za) (er1 : r1 = ((Z1 - Za) / (Z1 + Za)) ^ 2)
    (et1 : t1 = 4 * Z1 * Za / (Z1 + Za) ^ 2) :
    r1 + t1 = 1 := by
  subst et1 er1
  field_simp
  ring

/-- The reciprocal of the incoherent transmission through the layer, minus the reciprocal of the transmission of the direct interface, equals (Z1 + Z2)(Za − Z1)(Za − Z2)/(4·Z1·Z2·Za). -/
theorem reciprocal_transmission_difference_layer_vs_direct_interface (Z1 Z2 Za T12 Tinc : ℝ) (hZ1 : 0 < Z1) (hZ2 : 0 < Z2) (hZa : 0 < Za)
    (eT12 : T12 = 4 * Z1 * Z2 / (Z1 + Z2) ^ 2)
    (eTinc : Tinc = 4 / ((Z1 + Z2) * (1 / Za + Za / (Z1 * Z2)))) :
    1 / Tinc - 1 / T12 = (Z1 + Z2) * (Za - Z1) * (Za - Z2) / (4 * Z1 * Z2 * Za) := by
  subst eTinc eT12
  field_simp
  ring

end EnergyTransmissionOfElasticWavesThrough
